import Mathlib

/-!
# Mode densities and the emission-rate prefactor for an atom between two mirrors

An atom, treated as a point dipole d, emits into the vacuum between two perfectly conducting parallel mirrors. For weak coupling, Fermi's golden rule gives the rate as πω/(ε₀ħ) times the sum of |d·u*|² δ(ωₛ − ω) over normalised modes u of frequency ωₛ. In free space the rate is γ = |d|²ω³/(3πε₀ħc³). Between the mirrors, modes have a continuous in-plane wavevector and a normal wavenumber nπ/L, and |u|² carries a factor 1/L.

In the theorems, w is the angular frequency ω (the variable of differentiation in the mode densities, the atomic transition frequency in the rates), v is the speed of light c, q is the normal wavenumber nπ/L for n ≥ 1, Ls is the mirror spacing L, ep is the vacuum permittivity ε₀, and hb is ħ. All are positive, in SI units. The transition wavelength is λ = 2πv/w.
-/

open Real

namespace ModeDensitiesAndTheEmissionRate

/-- The number of free-space wavevectors per unit volume inside a sphere of radius w/v is (4π/3)(w/v)³/(2π)³. Its derivative with respect to the angular frequency w is w²/(2π²v³). -/
theorem free_space_wavevector_density (w v : ℝ) (hw : 0 < w) (hv : 0 < v) :
    deriv (fun w ↦ 4 * π * (w / v) ^ 3 / 3 / (2 * π) ^ 3) w = w ^ 2 / (2 * π ^ 2 * v ^ 3) := by
  have hder : HasDerivAt (fun w ↦ 4 * π * (w / v) ^ 3 / 3 / (2 * π) ^ 3) _ w :=
    (((((hasDerivAt_id' _).div_const v).fun_pow 3).const_mul (4 * π)).div_const 3).div_const ((2 * π) ^ 3)
  rw [hder.deriv]
  grind

/-- The expression π((w/v)² − q²)/(2π)², which for q < w/v counts the in-plane wavevectors per unit mirror area up to angular frequency w, has derivative w/(2πv²) with respect to w. This derivative does not depend on the normal wavenumber q. -/
theorem in_plane_wavevector_density_independent_of_normal_wavenumber (w v q : ℝ) (hw : 0 < w) (hv : 0 < v) (hq : 0 < q) :
    deriv (fun w ↦ π * ((w / v) ^ 2 - q ^ 2) / (2 * π) ^ 2) w = w / (2 * π * v ^ 2) := by
  have hder : HasDerivAt (fun w ↦ π * ((w / v) ^ 2 - q ^ 2) / (2 * π) ^ 2) _ w :=
    (((((hasDerivAt_id' _).div_const v).fun_pow 2).sub_const (q ^ 2)).const_mul π).div_const ((2 * π) ^ 2)
  rw [hder.deriv]
  grind

/-- The golden-rule factor πw/(ep·hb) times the in-plane wavevector density w/(2πv²), divided by the mirror spacing Ls and by the free-space rate per squared dipole moment γ/|d|², equals 3λ/(4·Ls), with λ = 2πv/w. -/
theorem mirror_rate_prefactor_over_free_space_rate (Ls w v ep hb : ℝ) (hLs : 0 < Ls) (hw : 0 < w) (hv : 0 < v) (hep : 0 < ep) (hhb : 0 < hb) :
    π * w / (ep * hb) * (w / (2 * π * v ^ 2)) / Ls / (w ^ 3 / (3 * π * ep * hb * v ^ 3)) = 3 * (2 * π * v / w) / (4 * Ls) := by
  field_simp
  ring

end ModeDensitiesAndTheEmissionRate
